import Mathlib

/-!
# Ferroelectric and dielectric layers in series: energy, discharge and capacitance

A ferroelectric layer of thickness hf and a linear dielectric layer lie in series between ideal metal plates. Fields are uniform and normal to the layers, with no free charge between the plates. The displacement q equals the charge per area on the first plate (in the discharge theorem, its value at time t = 0); p is the ferroelectric's polarisation and ep the vacuum permittivity. The ferroelectric's free energy density is −a·p²/2 + (q − p)²/(2·ep). Its field is −A·q in the linear law and −A·q − b·q³ + G·q⁵ in the extended law. The reciprocal of the capacitance per area is sd: for the dielectric alone in the theorems on completing the square and on thickness sensitivity, for the whole bilayer at zero charge in those on discharge and on the extended law. r is the series resistance times the plate area.
-/

open Real

namespace FerroelectricAndDielectricLayersInSeries

/-- When the polarisation is q/(1 − ep·a), the field in the ferroelectric, (q − p)/ep, equals −a·q/(1 − ep·a). -/
theorem ferroelectric_field_at_relaxed_polarisation (a q ep : ℝ) (ha : 0 < a) (hq : 0 < q) (hep : 0 < ep) (hne : 1 - ep * a ≠ 0) :
    (q - q / (1 - ep * a)) / ep = (-a) * q / (1 - ep * a) := by
  field_simp
  ring

/-- The energy per area of the bilayer at zero voltage is a term in the squared deviation of the polarisation from q/(1 − ep·a) plus a term in the squared displacement. -/
theorem bilayer_energy_complete_square (a p q ep hf sd : ℝ) (ha : 0 < a) (hp : 0 < p) (hq : 0 < q) (hep : 0 < ep) (hhf : 0 < hf)
    (hsd : 0 < sd) (hne : 1 - ep * a ≠ 0) :
    hf * ((-a) * p ^ 2 / 2 + (q - p) ^ 2 / (2 * ep)) + sd * q ^ 2 / 2 = hf * (1 - ep * a) / (2 * ep) * (p - q / (1 - ep * a)) ^ 2 + (sd - a * hf / (1 - ep * a)) * q ^ 2 / 2 := by
  grind

/-- The charge per area q·exp(−sd·t/r) satisfies the circuit equation of the bilayer in series with a resistor at zero source voltage. -/
theorem exponential_charge_satisfies_discharge_equation (q t r sd : ℝ) (hq : 0 < q) (ht : 0 < t) (hr : 0 < r) (hsd : 0 < sd) :
    r * deriv (fun t ↦ q * exp ((-sd) * t / r)) t = (-sd) * q * exp ((-sd) * t / r) := by
  have hder : HasDerivAt (fun t ↦ q * exp ((-sd) * t / r)) _ t :=
    (((hasDerivAt_id' _).const_mul (-sd)).div_const r).exp.const_mul q
  rw [hder.deriv]
  field_simp

/-- In the extended law at zero voltage, the energy per area divided by the squared displacement equals sd/2 − 3·hf·b²/(32·G) where the squared displacement is 3·b/(4·G). -/
theorem energy_over_squared_displacement_in_extended_law (b G hf sd : ℝ) (hb : 0 < b) (hG : 0 < G) (hhf : 0 < hf) (hsd : 0 < sd) :
    sd / 2 - hf * b * (3 * b / (4 * G)) / 4 + hf * G * (3 * b / (4 * G)) ^ 2 / 6 = sd / 2 - 3 * hf * b ^ 2 / (32 * G) := by
  field_simp
  ring

/-- In the linear law, the relative change of the bilayer's capacitance per relative change of the ferroelectric thickness equals the ratio of the bilayer's capacitance to that of the dielectric alone, minus one. -/
theorem capacitance_sensitivity_to_ferroelectric_thickness (A hf sd : ℝ) (hA : 0 < A) (hhf : 0 < hf) (hsd : 0 < sd) (hne : sd - A * hf ≠ 0) :
    hf * deriv (fun hf ↦ 1 / (sd - A * hf)) hf * (sd - A * hf) = sd / (sd - A * hf) - 1 := by
  have hder : HasDerivAt (fun hf ↦ 1 / (sd - A * hf)) _ hf :=
    (hasDerivAt_const _ 1).fun_div (((hasDerivAt_id' _).const_mul A).const_sub sd) hne
  rw [hder.deriv]
  grind

end FerroelectricAndDielectricLayersInSeries
